import Mathlib

/-!
# Slope diffusivity and ridge layers of a growth mound with downhill funnelling

A mound grows in layers bounded by straight steps of height a. Atoms landing within a distance c of a descending step edge go down over it; all others attach to the ascending step of their terrace. F is the number of atoms arriving per unit horizontal area and time, R the number of layers deposited per unit time, and a·R/F the volume per atom. On a flank of slope m, the mean uphill current is F(a/m − 2c)/2. The slope diffusivity is minus the volume per atom times the derivative of this current with respect to m.

At the ridge, a new layer nucleates whenever the top terrace reaches half-width c. A layer's age x is measured in deposited layers, and the layer beneath has age x + 1. The half-width is c·x² up to age 1 and c(2x − 1) from then on.
-/

open Real

namespace SlopeDiffusivityAndRidgeLayersOf

/-- Minus the volume per atom times the derivative of the mean uphill current with respect to the slope m equals R·a²/(2m²). -/
theorem slope_diffusivity_from_current (F c a m R : ℝ) (hF : 0 < F) (hc : 0 < c) (ha : 0 < a) (hm : 0 < m) (hR : 0 < R) :
    (-(a * R / F)) * deriv (fun m ↦ F * (a / m - 2 * c) / 2) m = R * a ^ 2 / (2 * m ^ 2) := by
  have hder : HasDerivAt (fun m ↦ F * (a / m - 2 * c) / 2) _ m :=
    ((((hasDerivAt_const _ a).fun_div (hasDerivAt_id' _) (by positivity)).sub_const (2 * c)).const_mul F).div_const 2
  rw [hder.deriv]
  field_simp
  ring

/-- At the slope a/(2c), where the mean current vanishes, the slope diffusivity R·a²/(2m²) equals 2R·c². -/
theorem slope_diffusivity_at_zero_current_slope (c a R : ℝ) (hc : 0 < c) (ha : 0 < a) (hR : 0 < R) :
    R * a ^ 2 / (2 * (a / (2 * c)) ^ 2) = 2 * R * c ^ 2 := by
  field_simp

/-- The derivative of the young layer's half-width c·x² with respect to its age x equals the half-width of the layer beneath, c(2(x + 1) − 1), minus c. -/
theorem young_layer_growth_rate (c x : ℝ) (hc : 0 < c) (hx : 0 < x) :
    deriv (fun x ↦ c * x ^ 2) x = c * (2 * (x + 1) - 1) - c := by
  have hder : HasDerivAt (fun x ↦ c * x ^ 2) _ x :=
    ((hasDerivAt_id' _).fun_pow 2).const_mul c
  rw [hder.deriv]
  ring

/-- The derivative of the older layer's half-width c(2x − 1) with respect to its age x equals the half-width of the layer beneath minus the layer's own half-width. -/
theorem older_layer_growth_rate (c x : ℝ) (hc : 0 < c) (hx : 0 < x) :
    deriv (fun x ↦ c * (2 * x - 1)) x = c * (2 * (x + 1) - 1) - c * (2 * x - 1) := by
  have hder : HasDerivAt (fun x ↦ c * (2 * x - 1)) _ x :=
    (((hasDerivAt_id' _).const_mul 2).sub_const 1).const_mul c
  rw [hder.deriv]
  ring

end SlopeDiffusivityAndRidgeLayersOf
